import Mathlib

/-!
# Two-pole moment matching on an RC word line: coefficient and discriminant identities

A word line of nn cells, each a series resistance r followed by a capacitance c to ground, is fed through a driver resistance R_d. Define et = R_d/(nn·r) + 1/(2·nn) and z = s·nn²·r·c, with s the Laplace variable. The far-end transfer function H satisfies 1/H = 1 + d1·z + d2·z² + d3·z³ + …, where

d1 = 1/2 + et,
d2 = (1 + 4·et)(1 − 1/nn²)/24,
d3 = (1 + 6·et)(1 − 1/nn²)(1 − 4/nn²)/720.

Matching H through z³ gives the two-pole Padé model (1 + aa·z)/(1 + b1·z + b2·z²), with aa = −d3/d2, b1 = d1 + aa and b2 = d2 + aa·d1. The theorems take these coefficient formulas as premises and treat nn and et as positive real numbers. They are algebraic steps in the argument that this model is stable.
-/

open Real

namespace TwoPoleMomentMatchingOnAn

/-- For d2 ≠ 0 and nn² ≠ 1, the coefficients of 1/H satisfy d1·d3/d2² = (2/5)·(1 − 4·et²/(1 + 4·et)²)·(nn² − 4)/(nn² − 1). -/
theorem line_coefficient_ratio_closed_form (et nn d1 d2 d3 : ℝ) (het : 0 < et) (hnn : 0 < nn) (hne : d2 ^ 2 ≠ 0)
    (hne1 : nn ^ 2 - 1 ≠ 0) (ed1 : d1 = 1 / 2 + et)
    (ed2 : d2 = (1 + 4 * et) * (1 - 1 / nn ^ 2) / 24)
    (ed3 : d3 = (1 + 6 * et) * (1 - 1 / nn ^ 2) * (1 - 4 / nn ^ 2) / 720) :
    d1 * d3 / d2 ^ 2 = 2 / 5 * (1 - 4 * et ^ 2 / (1 + 4 * et) ^ 2) * (nn ^ 2 - 4) / (nn ^ 2 - 1) := by
  subst ed3 ed2 ed1
  field_simp
  ring

/-- For d2 ≠ 0, the discriminant b1² − 4·b2 of the two-pole model's denominator equals (d1 − aa)² − 4·d2. -/
theorem two_pole_discriminant_eq (et nn d2 d3 aa d1 b1 b2 : ℝ) (het : 0 < et) (hnn : 0 < nn) (hne : d2 ≠ 0)
    (ed2 : d2 = (1 + 4 * et) * (1 - 1 / nn ^ 2) / 24)
    (ed3 : d3 = (1 + 6 * et) * (1 - 1 / nn ^ 2) * (1 - 4 / nn ^ 2) / 720)
    (eaa : aa = (-d3) / d2) (ed1 : d1 = 1 / 2 + et) (eb1 : b1 = d1 + aa)
    (eb2 : b2 = d2 + aa * d1) :
    b1 ^ 2 - 4 * b2 = (d1 - aa) ^ 2 - 4 * d2 := by
  subst eb2 eb1 ed1 eaa ed3 ed2
  ring

/-- Subtracting four times (1 + 4·et)/24, which is d2 without its factor 1 − 1/nn², from d1² gives et² + et/3 + 1/12. -/
theorem d1_sq_sub_four_long_line_d2_eq (et d1 : ℝ) (het : 0 < et) (ed1 : d1 = 1 / 2 + et) :
    d1 ^ 2 - 4 * (1 + 4 * et) / 24 = et ^ 2 + et / 3 + 1 / 12 := by
  subst ed1
  ring

end TwoPoleMomentMatchingOnAn
